import Mathlib

/-!
# Two-level parameters of a carrier in an infinite square well coupled to a vector potential

A carrier of charge q and effective mass ms moves in an infinite square well of full width L and couples to a vector potential A that is uniform across the well. The well is truncated to its two lowest levels. The symbol hb is the reduced Planck constant ħ, and qA is the product of charge and vector potential, treated as a real number. L, hb, ms and qA are assumed positive.

The closed forms of the two-level parameters are taken as premises: w0s = 3π²·hb/(2·ms·L²) is the angular frequency of the transition between the two levels, ds = 16L/(9π²) is its position matrix element (a length), and fo = 256/(27π²) is the value of its oscillator strength. Viewed as two sites at x = ±ds, the two levels are joined by a hopping term with Peierls phase φ = 2·qA·ds/hb.
-/

open Real

namespace TwoLevelParametersOfACarrier

/-- The oscillator strength 2·ms·w0s·ds²/hb of the transition between the two lowest levels equals fo = 256/(27π²), whatever the width of the well and the mass. -/
theorem oscillator_strength_of_lowest_transition (L hb ms ds fo w0s : ℝ) (hL : 0 < L) (hhb : 0 < hb) (hms : 0 < ms)
    (eds : ds = 16 * L / (9 * π ^ 2)) (efo : fo = 256 / (27 * π ^ 2))
    (ew0s : w0s = 3 * π ^ 2 * hb / (2 * ms * L ^ 2)) :
    2 * ms * w0s * ds ^ 2 / hb = fo := by
  subst ew0s efo eds
  field_simp
  ring

/-- The product of the mass, the transition frequency and the position matrix element, ms·w0s·ds, equals 8·hb/(3L). -/
theorem mass_times_frequency_times_position_element (L hb ms ds w0s : ℝ) (hL : 0 < L) (hhb : 0 < hb) (hms : 0 < ms)
    (eds : ds = 16 * L / (9 * π ^ 2)) (ew0s : w0s = 3 * π ^ 2 * hb / (2 * ms * L ^ 2)) :
    ms * w0s * ds = 8 * hb / (3 * L) := by
  subst ew0s eds
  field_simp
  ring

/-- The diamagnetic energy (qA)²/(2·ms) equals hb·w0s·φ²/(4·fo), where φ = 2·qA·ds/hb is the Peierls phase. -/
theorem diamagnetic_term_in_terms_of_peierls_phase (L hb ms qA ds fo w0s : ℝ) (hL : 0 < L) (hhb : 0 < hb) (hms : 0 < ms) (hqA : 0 < qA)
    (eds : ds = 16 * L / (9 * π ^ 2)) (efo : fo = 256 / (27 * π ^ 2))
    (ew0s : w0s = 3 * π ^ 2 * hb / (2 * ms * L ^ 2)) :
    hb * w0s * (2 * qA * ds / hb) ^ 2 / (4 * fo) = qA ^ 2 / (2 * ms) := by
  subst ew0s efo eds
  field_simp
  ring

end TwoLevelParametersOfACarrier
